import Mathlib

/-!
# Collapse voltage of a two-layer tunnel stack: derivatives with respect to the thicknesses

A tunnel stack between two metal electrodes with equal work functions consists of layer 1 at the electron emitter and layer 2 behind it. The electrodes screen perfectly, the layers and their interface hold no charge, and image forces are left out. a1 and a2 are the thicknesses of layers 1 and 2, and k1 and k2 are their relative permittivities. p is φ₂/q, where φ₂ is the height of the conduction band edge of layer 2 above the emitter Fermi level at zero voltage and q is the elementary charge.

The collapse voltage is the applied voltage at which the highest point of the band edge in layer 2, at the interface with layer 1, has come down to the emitter Fermi level. It enters the theorems as the expression p · (1 + k1 · a2 / (k2 · a1)).
-/

open Real

namespace CollapseVoltageOfATwoLayer

/-- The derivative of the collapse voltage with respect to the thickness a2 of layer 2, with the other quantities held fixed, is p · k1 / (k2 · a1). -/
theorem deriv_collapse_voltage_wrt_layer2_thickness (k1 k2 a1 a2 p : ℝ) (hk1 : 0 < k1) (hk2 : 0 < k2) (ha1 : 0 < a1) (ha2 : 0 < a2)
    (hp : 0 < p) :
    deriv (fun a2 ↦ p * (1 + k1 * a2 / (k2 * a1))) a2 = p * k1 / (k2 * a1) := by
  have hder : HasDerivAt (fun a2 ↦ p * (1 + k1 * a2 / (k2 * a1))) _ a2 :=
    ((((hasDerivAt_id' _).const_mul k1).div_const (k2 * a1)).const_add 1).const_mul p
  rw [hder.deriv]
  ring

/-- The derivative of the collapse voltage with respect to the thickness a1 of layer 1, with the other quantities held fixed, is −p · k1 · a2 / (k2 · a1²). -/
theorem deriv_collapse_voltage_wrt_layer1_thickness (k1 k2 a1 a2 p : ℝ) (hk1 : 0 < k1) (hk2 : 0 < k2) (ha1 : 0 < a1) (ha2 : 0 < a2)
    (hp : 0 < p) :
    deriv (fun a1 ↦ p * (1 + k1 * a2 / (k2 * a1))) a1 = (-p) * k1 * a2 / (k2 * a1 ^ 2) := by
  have hder : HasDerivAt (fun a1 ↦ p * (1 + k1 * a2 / (k2 * a1))) _ a1 :=
    (((hasDerivAt_const _ (k1 * a2)).fun_div ((hasDerivAt_id' _).const_mul k2) (by positivity)).const_add 1).const_mul p
  rw [hder.deriv]
  field_simp
  ring

end CollapseVoltageOfATwoLayer
